import Mathlib

/-!
# Trapping of a molecule at a surface: energy transfer and critical energy

A rigid molecule of mass mg is accelerated by a static attractive well of depth D and strikes a surface atom of mass ms head on and elastically. The atom is free and at rest before the impact, and v is the speed of the molecule just before it. The mass ratio mg/ms, written x in the derivative theorems, is less than 1 in the model. The molecule counts as trapped if its kinetic energy far from the surface is below the critical energy 4x/(1 − x)² · D. The corresponding critical speed far from the surface is √(8D/ms)/(1 − x). The logarithms contain only the x-dependent factors: 4x/(1 − x)² for the critical energy, and log((1 − x)²)/2 = log|1 − x|, which enters the logarithm of the critical speed with a minus sign.
-/

open Real

namespace TrappingOfAMoleculeAtA

/-- A surface atom that recoils with speed 2(mg/ms)v/(1 + mg/ms) carries the fraction 4(mg/ms)/(1 + mg/ms)² of the molecule's kinetic energy just before impact. -/
theorem energy_fraction_transferred_to_surface_atom (mg ms v : ℝ) (hmg : 0 < mg) (hms : 0 < ms) (hv : 0 < v) :
    ms * (2 * (mg / ms) * v / (1 + mg / ms)) ^ 2 / (mg * v ^ 2) = 4 * (mg / ms) / (1 + mg / ms) ^ 2 := by
  field_simp
  ring

/-- At fixed well depth, the logarithmic slope of the critical energy with respect to the mass ratio x is (1 + x)/(1 − x). -/
theorem log_slope_of_critical_energy_in_mass_ratio (x : ℝ) (hx : 0 < x) (hne : (1 - x) ^ 2 ≠ 0) (hne1 : 1 - x ≠ 0) :
    x * deriv (fun x ↦ log (4 * x / (1 - x) ^ 2)) x = (1 + x) / (1 - x) := by
  have hder : HasDerivAt (fun x ↦ log (4 * x / (1 - x) ^ 2)) _ x :=
    (((hasDerivAt_id' _).const_mul 4).fun_div (((hasDerivAt_id' _).const_sub 1).fun_pow 2) hne).log (by positivity)
  rw [hder.deriv]
  field_simp
  ring

/-- At fixed well depth and surface-atom mass, the logarithmic slope of the critical speed with respect to the molecular mass is x/(1 − x). -/
theorem log_slope_of_critical_speed_in_molecular_mass (x : ℝ) (hx : 0 < x) (hne : 1 - x ≠ 0) :
    (-x) * deriv (fun x ↦ log ((1 - x) ^ 2) / 2) x = x / (1 - x) := by
  have hder : HasDerivAt (fun x ↦ log ((1 - x) ^ 2) / 2) _ x :=
    ((((hasDerivAt_id' _).const_sub 1).fun_pow 2).log (by positivity)).div_const 2
  rw [hder.deriv]
  field_simp
  ring

end TrappingOfAMoleculeAtA
